import Mathlib

/-!
# Pull-in of a plate between two equally biased electrodes

A rigid plate of area A, on a linear spring of stiffness k, lies between two fixed electrodes, both at voltage V relative to it. At the midpoint both vacuum gaps have width g; fringing fields are neglected. A static force F also acts on the plate. The variable u = x/g is the plate's displacement x from the midpoint in units of the gap.

With f = F/(kg), λ = (V/V₀)² and V₀² = kg³/(2ε₀A), equilibrium requires f = u − λu/(1 − u²)². Pull-in occurs where ∂f/∂u vanishes, which gives λ = (1 − u²)³/(1 + 3u²). The equilibrium relation and this pull-in value of λ are taken as premises. The theorems are algebraic identities in u, with λ written out as this expression.
-/

open Real

namespace PullInOfAPlateBetween

/-- For u > 0 with (1 − u²)² ≠ 0, inserting the pull-in value λ = (1 − u²)³/(1 + 3u²) into the normalized equilibrium force u − λu/(1 − u²)² gives 4u³/(1 + 3u²). -/
theorem normalized_force_at_pull_in (u : ℝ) (hu : 0 < u) (hne : (1 - u ^ 2) ^ 2 ≠ 0) :
    u - (1 - u ^ 2) ^ 3 / (1 + 3 * u ^ 2) * u / (1 - u ^ 2) ^ 2 = 4 * u ^ 3 / (1 + 3 * u ^ 2) := by
  field_simp
  ring

/-- For u > 0 and the pull-in value λ = (1 − u²)³/(1 + 3u²), the quantity t = 1 − u² satisfies t³ + 3λt − 4λ = 0. -/
theorem one_sub_u_sq_solves_pull_in_cubic (u : ℝ) (hu : 0 < u) :
    (1 - u ^ 2) ^ 3 + 3 * ((1 - u ^ 2) ^ 3 / (1 + 3 * u ^ 2)) * (1 - u ^ 2) - 4 * ((1 - u ^ 2) ^ 3 / (1 + 3 * u ^ 2)) = 0 := by
  field_simp
  ring

end PullInOfAPlateBetween
